import Mathlib

/-!
# Shading of a tilted beam in a random forest of vertical wires

A parallel atomic beam falls at angle α to the substrate normal on a forest of vertical cylindrical wires, whose axes are placed independently and uniformly. Atoms fly straight and stay on any wire they meet. In the theorems, r is the wire radius, l the wire length, d the number of wires per unit substrate area, ta stands for tan α, and z is the depth below the plane of the wire tops; all are positive. The product π·r²·d is the summed cross-section of the wires per unit area. For thin wires, meaning π·r²·d → 0 at fixed τ = 2·r·d·l·ta, the fraction of the horizontal plane at depth z that the beam still reaches is f(z) = exp(−2·r·d·z·ta). Thus τ is the attenuation exponent at the substrate.
-/

open Real

namespace ShadingOfATiltedBeamIn

/-- The summed wire cross-section per unit area, π·r²·d, equals π·r/(2·l·ta) times the attenuation exponent τ = 2·r·d·l·ta. -/
theorem wire_cross_section_per_area_in_terms_of_attenuation_exponent (r d l ta : ℝ) (hr : 0 < r) (hd : 0 < d) (hl : 0 < l) (hta : 0 < ta) :
    π * r ^ 2 * d = π * r / (2 * l * ta) * (2 * r * d * l * ta) := by
  field_simp

/-- At any positive depth z, the derivative of f(z) = exp(−2·r·d·z·ta) with respect to z equals −2·r·d·ta times f(z). -/
theorem depth_derivative_of_exponential_lit_fraction (r d ta z : ℝ) (hr : 0 < r) (hd : 0 < d) (hta : 0 < ta) (hz : 0 < z) :
    deriv (fun z ↦ exp ((-2) * r * d * z * ta)) z = (-2) * r * d * ta * exp ((-2) * r * d * z * ta) := by
  have hder : HasDerivAt (fun z ↦ exp ((-2) * r * d * z * ta)) _ z :=
    (((hasDerivAt_id' _).const_mul ((-2) * r * d)).mul_const ta).exp
  rw [hder.deriv]
  ring

end ShadingOfATiltedBeamIn
